import Mathlib

/-!
# Self-limited evaporative cooling of a precursor source: vapour-pressure exponent and relaxation

Carrier gas leaves a precursor source saturated with vapour; evaporation cools the source by dq below the bath temperature Tq. Lq is the constant molar latent heat and Rq the gas constant. The vapour is ideal, the condensed volume negligible. With b = Lq/(Rq·Tq²), the dimensionless cooling is u = b·dq, and eq = Rq·Tq/Lq. In the first theorem, x is the source temperature; in the third, z is u.

For dilute pick-up and a linearised vapour-pressure exponent, the energy balance reads du/dθ = Λ·exp(−u) − u. Here θ is time in units of heat capacity over total thermal conductance G, and Λ = b·Lq·F₀/G, with F₀ the uncooled molar pick-up rate. In the last two theorems, z is the steady value of u, so Λ = z·exp(z); x is the remaining cooling z−u in the fourth and u itself in the fifth.
-/

open Real

namespace SelfLimitedEvaporativeCoolingOfA

/-- The logarithm of the vapour pressure relative to its value at the bath temperature, −(Lq/Rq)(1/x − 1/Tq), has the derivative Lq/(Rq·x²) with respect to the temperature x. -/
theorem log_vapour_pressure_has_clausius_clapeyron_slope (x Lq Rq Tq : ℝ) (hx : 0 < x) (hLq : 0 < Lq) (hRq : 0 < Rq) (hTq : 0 < Tq) :
    deriv (fun x ↦ (-(Lq / Rq)) * (1 / x - 1 / Tq)) x = Lq / (Rq * x ^ 2) := by
  have hder : HasDerivAt (fun x ↦ (-(Lq / Rq)) * (1 / x - 1 / Tq)) _ x :=
    (((hasDerivAt_const _ 1).fun_div (hasDerivAt_id' _) (by positivity)).sub_const (1 / Tq)).const_mul (-(Lq / Rq))
  rw [hder.deriv]
  ring

/-- For a source cooled by dq, the exponent (Lq/Rq)(1/(Tq − dq) − 1/Tq) by which the vapour pressure falls equals b·dq/(1 − dq/Tq), where b = Lq/(Rq·Tq²) and dq ≠ Tq. -/
theorem vapour_pressure_exponent_in_terms_of_cooling (Lq Rq Tq dq : ℝ) (hLq : 0 < Lq) (hRq : 0 < Rq) (hTq : 0 < Tq) (hdq : 0 < dq)
    (hne : Tq - dq ≠ 0) (hne1 : 1 - dq / Tq ≠ 0) :
    Lq / Rq * (1 / (Tq - dq) - 1 / Tq) = Lq / (Rq * Tq ^ 2) * dq / (1 - dq / Tq) := by
  field_simp
  ring

/-- For a dimensionless cooling z with eq·z ≠ 1, the vapour-pressure exponent z/(1 − eq·z) is the sum of the linear term z and the remainder eq·z²/(1 − eq·z). -/
theorem exponent_splits_into_linear_term_and_remainder (z eq : ℝ) (hz : 0 < z) (heq : 0 < eq) (hne : 1 - eq * z ≠ 0) :
    z / (1 - eq * z) = z + eq * z ^ 2 / (1 - eq * z) := by
  grind

/-- With Λ = z·exp(z) and u = z − x, the rate of change of the remaining cooling x, given by −(Λ·exp(−u) − u), equals −x − z·(exp(x) − 1). -/
theorem rate_of_change_of_remaining_cooling (x z : ℝ) (hx : 0 < x) (hz : 0 < z) :
    -(z * exp z * exp (-(z - x)) - (z - x)) = (-x) - z * (exp x - 1) := by
  simp only [Real.exp_add, Real.exp_sub, Real.exp_neg]
  field_simp
  ring

/-- With Λ = z·exp(z), the derivative of the dimensionless cooling rate Λ·exp(−x) − x with respect to the cooling x equals −(1 + z) at the steady state x = z. -/
theorem slope_of_cooling_rate_at_steady_state (z : ℝ) (hz : 0 < z) :
    deriv (fun x ↦ z * exp z * exp (-x) - x) z = -(1 + z) := by
  have hder : HasDerivAt (fun x ↦ z * exp z * exp (-x) - x) _ z :=
    ((hasDerivAt_id' _).fun_neg.exp.const_mul (z * exp z)).fun_sub (hasDerivAt_id' _)
  rw [hder.deriv]
  simp only [Real.exp_add, Real.exp_sub, Real.exp_neg]
  field_simp
  ring

end SelfLimitedEvaporativeCoolingOfA
